import Mathlib

/-!
# Energy along an iterative complement step for a two-electron ion

The iterative complement method replaces a real, normalised two-electron function ψ of energy E = ⟨ψ|H|ψ⟩ (Hamiltonian H, atomic units) by ψ+Cs·χ. Here Cs is a real coefficient, χ = gR the complement function, R = (H−E)ψ the residual, and g a positive weight. Set aa = ⟨R|χ⟩, bb = ⟨χ|H−E|χ⟩, pp = ⟨ψ|χ⟩ and qq = ⟨χ|χ⟩. The theorems assume these integrals positive, although bb and pp need not be. The energy change, the Rayleigh quotient of ψ+Cs·χ minus E, is taken as (2·aa·Cs+bb·Cs²)/(1+2·pp·Cs+qq·Cs²).

For Li⁺ (Z = 3), the starting function is ψ ∝ exp(−(Z−kap)(r₁+r₂)), with electron–nucleus distances r₁, r₂ and screening constant kap = 5/16. With the electron–electron distance u and the length ell = r₁r₂/(r₁+r₂), its residual is given by R/ψ = 1/u−kap/ell. The symbol chis denotes χ/ψ for the weight g = ell+u.
-/

open Real

namespace EnergyAlongAnIterativeComplementStep

/-- For positive aa, bb, pp, qq and Cs, the derivative of the energy change with respect to Cs is 2[aa + bb·Cs + (bb·pp − aa·qq)·Cs²] divided by (1 + 2·pp·Cs + qq·Cs²)². -/
theorem energy_derivative_at_positive_coefficient (aa bb pp qq Cs : ℝ) (haa : 0 < aa) (hbb : 0 < bb) (hpp : 0 < pp) (hqq : 0 < qq)
    (hCs : 0 < Cs) :
    deriv (fun Cs ↦ (2 * aa * Cs + bb * Cs ^ 2) / (1 + 2 * pp * Cs + qq * Cs ^ 2)) Cs = 2 * (aa + bb * Cs + (bb * pp - aa * qq) * Cs ^ 2) / (1 + 2 * pp * Cs + qq * Cs ^ 2) ^ 2 := by
  have hder : HasDerivAt (fun Cs ↦ (2 * aa * Cs + bb * Cs ^ 2) / (1 + 2 * pp * Cs + qq * Cs ^ 2)) _ Cs :=
    (((hasDerivAt_id' _).const_mul (2 * aa)).fun_add (((hasDerivAt_id' _).fun_pow 2).const_mul bb)).fun_div ((((hasDerivAt_id' _).const_mul (2 * pp)).const_add 1).fun_add (((hasDerivAt_id' _).fun_pow 2).const_mul qq)) (by positivity)
  rw [hder.deriv]
  ring

/-- For positive aa, bb, pp and qq, the derivative of the energy change with respect to Cs equals 2·aa at Cs = 0. -/
theorem energy_slope_at_zero_coefficient (aa bb pp qq : ℝ) (haa : 0 < aa) (hbb : 0 < bb) (hpp : 0 < pp) (hqq : 0 < qq)
    (hne : 1 + 2 * pp * 0 + qq * 0 ^ 2 ≠ 0) :
    deriv (fun Cs ↦ (2 * aa * Cs + bb * Cs ^ 2) / (1 + 2 * pp * Cs + qq * Cs ^ 2)) 0 = 2 * aa := by
  have hder : HasDerivAt (fun Cs ↦ (2 * aa * Cs + bb * Cs ^ 2) / (1 + 2 * pp * Cs + qq * Cs ^ 2)) _ 0 :=
    (((hasDerivAt_id' _).const_mul (2 * aa)).fun_add (((hasDerivAt_id' _).fun_pow 2).const_mul bb)).fun_div ((((hasDerivAt_id' _).const_mul (2 * pp)).const_add 1).fun_add (((hasDerivAt_id' _).fun_pow 2).const_mul qq)) (by positivity)
  rw [hder.deriv]
  ring

/-- For positive aa, bb, pp and qq, the discriminant of the quadratic aa + bb·Cs + (bb·pp − aa·qq)·Cs² in the numerator of the energy derivative equals (bb − 2·aa·pp)² + 4·aa²·(qq − pp²). -/
theorem energy_derivative_discriminant_identity (aa bb pp qq : ℝ) (haa : 0 < aa) (hbb : 0 < bb) (hpp : 0 < pp) (hqq : 0 < qq) :
    bb ^ 2 - 4 * aa * (bb * pp - aa * qq) = (bb - 2 * aa * pp) ^ 2 + 4 * aa ^ 2 * (qq - pp ^ 2) := by
  ring

/-- For positive u and ell and kap = 5/16, the ratio chis = (ell + u)(1/u − kap/ell) of the complement function to the starting function expands to ell/u + 1 − kap − kap·u/ell. -/
theorem complement_factor_for_sum_weight (u ell kap chis : ℝ) (hu : 0 < u) (hell : 0 < ell) (ekap : kap = 5 / 16)
    (echis : chis = (ell + u) * (1 / u - kap / ell)) :
    chis = ell / u + 1 - kap - kap * u / ell := by
  subst echis ekap
  field_simp
  ring

end EnergyAlongAnIterativeComplementStep
